import Mathlib

/-!
# Zeeman shift of a J = 0 level and thermal susceptibility of a ³P term

A Russell–Saunders term with L = S ≥ 1 in a field B has H = Δ(L·S + s) + μ_B·B(L_z + 2S_z), where s = S(S+1) and Δ > 0 is the interval from J = 0 to J = 1. The zero-field levels are ΔJ(J+1)/2. Put x = μ_B·B/Δ and v_J = |⟨J,0|S_z|J−1,0⟩|. Taken as given for J = 0 are ⟨S_z²⟩ = v₁² = s/3, ⟨S_z⁴⟩ = v₁²(v₁² + v₂²) = s(3s−1)/15, and the fourth-order energy Δ(v₁⁴ − v₁²v₂²/3)x⁴.

For a thermal ³P term, b = Δ/(k_B·T), Zb is the zero-field partition function, and Fb is the susceptibility in units of μ₀nμ_B²/Δ, with n the number density. The squared elements of L_z + 2S_z, summed over projections, are taken as 9/2 within J = 1, 45/2 within J = 2, 2/3 between J = 0 and 1, and 5/6 between J = 1 and 2.
-/

open Real

namespace ZeemanShiftOfAJLevel

/-- With v₁² = s/3 and v₂² = (4s−3)/15, the product v₁²(v₁² + v₂²) equals s(3s−1)/15, the value of ⟨S_z⁴⟩ in the J = 0 state. -/
theorem matrix_elements_reproduce_fourth_spin_moment (s : ℝ) (hs : 0 < s) :
    s / 3 * (s / 3 + (4 * s - 3) / 15) = s * (3 * s - 1) / 15 := by
  ring

/-- With v₁² = s/3 and v₂² = (4s−3)/15, the coefficient v₁⁴ − v₁²v₂²/3 of x⁴ in the J = 0 energy, in units of Δ, equals (s/3)(11s+3)/45. -/
theorem quartic_zeeman_coefficient_closed_form (s : ℝ) (hs : 0 < s) :
    (s / 3) ^ 2 - s / 3 * ((4 * s - 3) / 15) / 3 = s / 3 * (11 * s + 3) / 45 := by
  ring

/-- For a ³P term, the given closed form of the reduced susceptibility Fb, multiplied by the partition function Zb, equals the sum of the Curie terms of J = 1 and J = 2 and the Van Vleck terms of the level pairs J = 0, 1 and J = 1, 2. -/
theorem triplet_p_susceptibility_splits_into_curie_and_van_vleck_terms (b Zb Fb : ℝ) (hb : 0 < b) (eZb : Zb = 1 + 3 * exp (-b) + 5 * exp ((-3) * b))
    (eFb : Fb = (4 / 3 + (9 * b / 2 - 1 / 2) * exp (-b) + (45 * b / 2 - 5 / 6) * exp ((-3) * b)) / Zb) :
    Zb * Fb = b * (9 / 2 * exp (-b) + 45 / 2 * exp ((-3) * b)) + 2 * (2 / 3) * (1 - exp (-b)) + 2 * (5 / 6) * (exp (-b) - exp ((-3) * b)) / 2 := by
  subst eFb eZb
  field_simp
  ring

end ZeemanShiftOfAJLevel
